import Mathlib

/-!
# Water vapour diffusing upstream against a nitrogen purge

Dry nitrogen flows through a channel of constant cross-section and leaves at its mouth, where the water-vapour concentration is held at C0. Water diffuses inward against this outflow. The state is steady, and water is neither exchanged with the walls nor formed or consumed in the gas, so the net water flux is the same at every section.

U is the mean speed of the gas towards the mouth, D the constant effective diffusivity, and x the distance upstream from the mouth. Cx is the area-averaged water concentration at x, in molecules per volume. J is the net water flux per area, counted positive upstream and taken as positive here. It is the sum of carriage by the gas, −U·Cx, and diffusion, −D times the derivative of the concentration with respect to x.
-/

open Real

namespace WaterVapourDiffusingUpstreamAgainstA

/-- For the concentration profile C0·exp(−U·x/D) − (J/U)·(1 − exp(−U·x/D)), carriage by the gas and diffusion add up to the same net flux J at every distance x > 0 upstream of the mouth. -/
theorem concentration_profile_satisfies_flux_law (U D C0 J x Cx : ℝ) (hU : 0 < U) (hD : 0 < D) (hC0 : 0 < C0) (hJ : 0 < J) (hx : 0 < x)
    (eCx : Cx = C0 * exp ((-U) * x / D) - J / U * (1 - exp ((-U) * x / D))) :
    (-U) * Cx - D * deriv (fun x ↦ C0 * exp ((-U) * x / D) - J / U * (1 - exp ((-U) * x / D))) x = J := by
  subst eCx
  have hder : HasDerivAt (fun x ↦ C0 * exp ((-U) * x / D) - J / U * (1 - exp ((-U) * x / D))) _ x :=
    ((((hasDerivAt_id' _).const_mul (-U)).div_const D).exp.const_mul C0).fun_sub (((((hasDerivAt_id' _).const_mul (-U)).div_const D).exp.const_sub 1).const_mul (J / U))
  rw [hder.deriv]
  field_simp
  ring

/-- At the mouth, x = 0, the same profile takes the value C0. -/
theorem concentration_profile_at_mouth (U D C0 J : ℝ) (hU : 0 < U) (hD : 0 < D) (hC0 : 0 < C0) (hJ : 0 < J) :
    C0 * exp ((-U) * 0 / D) - J / U * (1 - exp ((-U) * 0 / D)) = C0 := by
  norm_num

end WaterVapourDiffusingUpstreamAgainstA
